import Mathlib

/-!
# Bias slopes of hole capture and emission at an oxide trap

A hole trap in a transistor's gate oxide switches between a neutral and a charged state. The energies of the two states are parabolas of equal curvature along one configuration coordinate, and the atoms move classically. er is the relaxation energy, released when the atoms relax to the charged minimum after a change of charge state at the neutral minimum. dd is the energy of the charged minimum minus that of the neutral one, with the hole at the valence-band edge in the neutral state. Where dd exceeds er, it is written er + w.

y1 and y2 are the magnitudes of the slopes of ln(capture time) and ln(emission time) against gate voltage, at constant hole density. With a bias-independent rate coefficient, they are proportional to |er + dd| and |er − dd|, with the same factor. For |dd| < er, (y1 + y2)/(y1 − y2) is er/dd.
-/

open Real

namespace BiasSlopesOfHoleCaptureAnd

/-- For a charged minimum above the neutral one, the derivative of the capture barrier with respect to the energy difference dd equals the position of the crossing point, measured from the neutral minimum in units of the distance between the minima. -/
theorem deriv_capture_barrier_eq_crossing_position (er dd : ℝ) (her : 0 < er) (hdd : 0 < dd) :
    deriv (fun dd ↦ er * ((er + dd) / (2 * er)) ^ 2) dd = (er + dd) / (2 * er) := by
  have hder : HasDerivAt (fun dd ↦ er * ((er + dd) / (2 * er)) ^ 2) _ dd :=
    ((((hasDerivAt_id' _).const_add er).div_const (2 * er)).fun_pow 2).const_mul er
  rw [hder.deriv]
  grind

/-- For a charged minimum above the neutral one, the derivative of the emission barrier with respect to the energy difference dd is −(er − dd)/(2·er). -/
theorem deriv_emission_barrier_wrt_energy_difference (er dd : ℝ) (her : 0 < er) (hdd : 0 < dd) :
    deriv (fun dd ↦ er * (1 - (er + dd) / (2 * er)) ^ 2) dd = (-(er - dd)) / (2 * er) := by
  have hder : HasDerivAt (fun dd ↦ er * (1 - (er + dd) / (2 * er)) ^ 2) _ dd :=
    (((((hasDerivAt_id' _).const_add er).div_const (2 * er)).const_sub 1).fun_pow 2).const_mul er
  rw [hder.deriv]
  grind

/-- If the charged minimum lies above the neutral one by more than the relaxation energy, the capture slope minus the emission slope, divided by their sum (all in magnitudes), equals the relaxation energy divided by the energy difference. -/
theorem slope_ratio_of_energy_difference_above_relaxation_energy (er w : ℝ) (her : 0 < er) (hw : 0 < w) (hne : |er + (er + w)| + |er - (er + w)| ≠ 0) :
    (|er + (er + w)| - |er - (er + w)|) / (|er + (er + w)| + |er - (er + w)|) = er / (er + w) := by
  grind

/-- At a fixed emission slope y2, the logarithmic derivative of (y1 + y2)/(y1 − y2) with respect to ln y1, where y1 is the capture slope, is −2·y1·y2/(y1² − y2²). -/
theorem log_sensitivity_of_relaxation_energy_ratio_to_capture_slope (y1 y2 : ℝ) (hy1 : 0 < y1) (hy2 : 0 < y2) (hne : y1 - y2 ≠ 0)
    (hne1 : y1 ^ 2 - y2 ^ 2 ≠ 0) :
    deriv (fun y1 ↦ (y1 + y2) / (y1 - y2)) y1 * y1 * (y1 - y2) / (y1 + y2) = (-2) * y1 * y2 / (y1 ^ 2 - y2 ^ 2) := by
  have hder : HasDerivAt (fun y1 ↦ (y1 + y2) / (y1 - y2)) _ y1 :=
    ((hasDerivAt_id' _).add_const y2).fun_div ((hasDerivAt_id' _).sub_const y2) hne
  rw [hder.deriv]
  field_simp
  ring

end BiasSlopesOfHoleCaptureAnd
